import Mathlib

/-!
# Voltage exponent of the breakdown time of a two-layer gate stack

A two-layer gate dielectric breaks down when all cells of one column (n₁ in layer 1, n₂ in layer 2) are defective. Defects arise independently; at time t their mean number per cell (density) in layer i is μᵢ = (t/τᵢ)^Ai, with τᵢ = Ti·v^(−Mi). Here v is the stack voltage divided by a reference voltage, A1, A2 are time exponents, M1, M2 voltage exponents, and T1, T2 the generation times τᵢ at v = 1. B1 = A1·n₁ and B2 = A2·n₂ are the layers' Weibull slopes. At low density a column is wholly defective with probability μ₁^n₁·μ₂^n₂; the lifetime is reached when this equals the fixed value PP. The lifetime's voltage exponent is the slope-weighted mean m = (B1·M1 + B2·M2)/(B1 + B2). G1, G2 are the finite-density factors μᵢ/(exp(μᵢ) − 1) at the lifetime. dd1, dd2 are layer thicknesses and ep1, ep2 permittivities.
-/

open Real

namespace VoltageExponentOfTheBreakdownTime

/-- If the stack voltage is divided between the layers in proportion to thickness over permittivity, the electric displacement (permittivity times layer voltage over thickness) is the same in both layers. -/
theorem voltage_division_gives_equal_displacement (v ep1 ep2 dd1 dd2 : ℝ) (hv : 0 < v) (hep1 : 0 < ep1) (hep2 : 0 < ep2) (hdd1 : 0 < dd1)
    (hdd2 : 0 < dd2) :
    ep1 * (v * (dd1 / ep1) / (dd1 / ep1 + dd2 / ep2)) / dd1 = ep2 * (v * (dd2 / ep2) / (dd1 / ep1 + dd2 / ep2)) / dd2 := by
  field_simp

/-- At fixed time, the derivative with respect to ln v of the logarithm of the low-density probability that a column is wholly defective is B1·M1 + B2·M2. -/
theorem log_column_probability_slope_in_log_voltage (t v B1 B2 M1 M2 T1 T2 : ℝ) (ht : 0 < t) (hv : 0 < v) (hB1 : 0 < B1) (hB2 : 0 < B2)
    (hM1 : 0 < M1) (hM2 : 0 < M2) (hT1 : 0 < T1) (hT2 : 0 < T2) :
    v * deriv (fun v ↦ B1 * (log t - (log T1 - M1 * log v)) + B2 * (log t - (log T2 - M2 * log v))) v = B1 * M1 + B2 * M2 := by
  have hder : HasDerivAt (fun v ↦ B1 * (log t - (log T1 - M1 * log v)) + B2 * (log t - (log T2 - M2 * log v))) _ v :=
    ((((((hasDerivAt_id' _).log (by positivity)).const_mul M1).const_sub (log T1)).const_sub (log t)).const_mul B1).fun_add ((((((hasDerivAt_id' _).log (by positivity)).const_mul M2).const_sub (log T2)).const_sub (log t)).const_mul B2)
  rw [hder.deriv]
  field_simp

/-- The voltage exponent M1 of layer 1 minus the slope-weighted mean m equals M1 − M2 times layer 2's share B2/(B1 + B2) of the total Weibull slope. -/
theorem layer_one_exponent_minus_stack_exponent (B1 B2 M1 M2 : ℝ) (hB1 : 0 < B1) (hB2 : 0 < B2) (hM1 : 0 < M1) (hM2 : 0 < M2) :
    M1 - (B1 * M1 + B2 * M2) / (B1 + B2) = B2 / (B1 + B2) * (M1 - M2) := by
  field_simp
  ring

/-- The slope-weighted mean m minus the voltage exponent M2 of layer 2 equals M1 − M2 times layer 1's share B1/(B1 + B2) of the total Weibull slope. -/
theorem stack_exponent_minus_layer_two_exponent (B1 B2 M1 M2 : ℝ) (hB1 : 0 < B1) (hB2 : 0 < B2) (hM1 : 0 < M1) (hM2 : 0 < M2) :
    (B1 * M1 + B2 * M2) / (B1 + B2) - M2 = B1 / (B1 + B2) * (M1 - M2) := by
  field_simp
  ring

/-- Adding one cell per column to layer 2, which raises its Weibull slope from B2 to B2 + A2, changes the slope-weighted mean exponent m by −(M1 − M2)·B1·A2/((B1 + B2)(B1 + B2 + A2)). -/
theorem stack_exponent_change_on_adding_cell_to_layer_two (A2 B1 B2 M1 M2 : ℝ) (hA2 : 0 < A2) (hB1 : 0 < B1) (hB2 : 0 < B2) (hM1 : 0 < M1)
    (hM2 : 0 < M2) :
    (B1 * M1 + (B2 + A2) * M2) / (B1 + B2 + A2) - (B1 * M1 + B2 * M2) / (B1 + B2) = (-(M1 - M2)) * B1 * A2 / ((B1 + B2) * (B1 + B2 + A2)) := by
  field_simp
  ring

/-- The logarithm of the defect density of layer 1, evaluated at the voltage-dependent low-density lifetime, has derivative A1·(B2/(B1 + B2))·(M1 − M2) with respect to ln v. -/
theorem layer_one_log_density_at_lifetime_slope_in_log_voltage (v A1 B1 B2 M1 M2 T1 T2 PP : ℝ) (hv : 0 < v) (hA1 : 0 < A1) (hB1 : 0 < B1) (hB2 : 0 < B2)
    (hM1 : 0 < M1) (hM2 : 0 < M2) (hT1 : 0 < T1) (hT2 : 0 < T2) (hPP : 0 < PP) :
    v * deriv (fun v ↦ A1 * ((log PP + B1 * (log T1 - M1 * log v) + B2 * (log T2 - M2 * log v)) / (B1 + B2) - (log T1 - M1 * log v))) v = A1 * B2 / (B1 + B2) * (M1 - M2) := by
  have hder : HasDerivAt (fun v ↦ A1 * ((log PP + B1 * (log T1 - M1 * log v) + B2 * (log T2 - M2 * log v)) / (B1 + B2) - (log T1 - M1 * log v))) _ v :=
    (((((((((hasDerivAt_id' _).log (by positivity)).const_mul M1).const_sub (log T1)).const_mul B1).const_add (log PP)).fun_add (((((hasDerivAt_id' _).log (by positivity)).const_mul M2).const_sub (log T2)).const_mul B2)).div_const (B1 + B2)).fun_sub ((((hasDerivAt_id' _).log (by positivity)).const_mul M1).const_sub (log T1))).const_mul A1
  rw [hder.deriv]
  field_simp
  ring

/-- The mean of M1 and M2 with weights B1·G1 and B2·G2, which is the local voltage exponent at finite density, minus the low-density exponent m equals (M1 − M2)·w₁·w₂·(G1 − G2)/(w₁·G1 + w₂·G2), where wᵢ = Bi/(B1 + B2). -/
theorem local_exponent_minus_low_density_exponent (B1 B2 M1 M2 G1 G2 : ℝ) (hB1 : 0 < B1) (hB2 : 0 < B2) (hM1 : 0 < M1) (hM2 : 0 < M2)
    (hG1 : 0 < G1) (hG2 : 0 < G2) :
    (B1 * G1 * M1 + B2 * G2 * M2) / (B1 * G1 + B2 * G2) - (B1 * M1 + B2 * M2) / (B1 + B2) = (M1 - M2) * (B1 / (B1 + B2)) * (B2 / (B1 + B2)) * (G1 - G2) / ((B1 * G1 + B2 * G2) / (B1 + B2)) := by
  field_simp
  ring

end VoltageExponentOfTheBreakdownTime
